import Mathlib

/-!
# Stark slope and maximum tunnelling probability of an inversion doublet

Two mirror-image configurations of a molecule, orthonormal states |L⟩ and |R⟩ of mean energy E₀, are coupled by the tunnelling matrix element −a, with a > 0. Their dipole components along a static electric field of strength F are +μ and −μ, which gives the bias x = μF, here positive. The motion is confined to these two states, and E₀, a and μ are independent of the field.

The following results of this model are taken as given. The levels are E₀ ± wx, where wx = √(a² + x²) is half the splitting. The upper and lower states have the mean dipole moments −μ·dwx/dx and +μ·dwx/dx. A molecule prepared in |L⟩ is found in |R⟩ with a probability whose maximum over time is 1/(1 + (x/a)²). Derivatives are taken with respect to the bias x at fixed a.
-/

open Real

namespace StarkSlopeAndMaximumTunnellingProbability

/-- The derivative of the half splitting wx = √(a² + x²) with respect to the bias x equals x/wx. -/
theorem half_splitting_deriv_eq_bias_div_half_splitting (a x wx : ℝ) (ha : 0 < a) (hx : 0 < x) (ewx : wx = √(a ^ 2 + x ^ 2)) :
    deriv (fun x ↦ √(a ^ 2 + x ^ 2)) x = x / wx := by
  subst ewx
  have hder : HasDerivAt (fun x ↦ √(a ^ 2 + x ^ 2)) _ x :=
    (((hasDerivAt_id' _).fun_pow 2).const_add (a ^ 2)).sqrt (by positivity)
  rw [hder.deriv]
  ring

/-- The maximum transfer probability 1/(1 + (x/a)²) and the square of the derivative of the half splitting √(a² + x²) with respect to the bias x add up to one. -/
theorem max_transfer_add_sq_half_splitting_deriv_eq_one (a x : ℝ) (ha : 0 < a) (hx : 0 < x) :
    1 / (1 + (x / a) ^ 2) + (deriv (fun x ↦ √(a ^ 2 + x ^ 2)) x) ^ 2 = 1 := by
  have hder : HasDerivAt (fun x ↦ √(a ^ 2 + x ^ 2)) _ x :=
    (((hasDerivAt_id' _).fun_pow 2).const_add (a ^ 2)).sqrt (by positivity)
  rw [hder.deriv]
  field_simp
  rw [Real.sq_sqrt (by positivity)]
  ring

end StarkSlopeAndMaximumTunnellingProbability
